import Mathlib

/-!
# Depth of silicon modified by implanted chlorine

Chlorine ions strike silicon and stop at depths with a Gaussian distribution of mean r (the projected range) and standard deviation sg (the straggle). The surface does not move, and stopped atoms stay in place. Silicon is modified wherever the chlorine concentration reaches a fixed threshold. The fluence F is the number of incident ions per unit area, and F_c is the fluence at which the peak concentration reaches the threshold. For F > F_c, the deepest modified plane lies at the depth r + sg·√(2L) below the surface, with L = ln(F/F_c).

Where three fluences are compared, each is larger than the one before by the same factor, and q is the natural logarithm of this factor. The depths of the deepest modified plane are then xd at the first fluence (L), x2 at the second (L + q) and x3 at the third (L + 2q).
-/

open Real

namespace DepthOfSiliconModifiedByImplanted

/-- The derivative of the depth of the deepest modified plane with respect to L, the logarithm of the fluence ratio F/F_c, is sg/√(2L). -/
theorem deriv_modified_depth_wrt_log_fluence (r sg L : ℝ) (hr : 0 < r) (hsg : 0 < sg) (hL : 0 < L) :
    deriv (fun L ↦ r + sg * √(2 * L)) L = sg / √(2 * L) := by
  have hder : HasDerivAt (fun L ↦ r + sg * √(2 * L)) _ L :=
    ((((hasDerivAt_id' _).const_mul 2).sqrt (by positivity)).const_mul sg).const_add r
  rw [hder.deriv]
  ring

/-- The depths of the deepest modified plane at three fluences with a constant ratio give the projected range as (xd² − 2·x2² + x3²)/(2·(xd − 2·x2 + x3)), provided that the denominator is not zero. -/
theorem projected_range_from_three_depths (r sg L q x2 x3 xd : ℝ) (hr : 0 < r) (hsg : 0 < sg) (hL : 0 < L) (hq : 0 < q)
    (hne : 2 * (xd - 2 * x2 + x3) ≠ 0) (ex2 : x2 = r + sg * √(2 * (L + q)))
    (ex3 : x3 = r + sg * √(2 * (L + 2 * q))) (exd : xd = r + sg * √(2 * L)) :
    (xd ^ 2 - 2 * x2 ^ 2 + x3 ^ 2) / (2 * (xd - 2 * x2 + x3)) = r := by
  subst exd ex3 ex2
  grind

/-- The square of the straggle is the difference between the squared distances of the deepest modified plane from the projected range at the second and first fluences, divided by twice the logarithm of the ratio of these fluences. -/
theorem straggle_sq_from_two_depths (r sg L q x2 xd : ℝ) (hr : 0 < r) (hsg : 0 < sg) (hL : 0 < L) (hq : 0 < q)
    (ex2 : x2 = r + sg * √(2 * (L + q))) (exd : xd = r + sg * √(2 * L)) :
    ((x2 - r) ^ 2 - (xd - r) ^ 2) / (2 * q) = sg ^ 2 := by
  subst exd ex2
  grind

end DepthOfSiliconModifiedByImplanted
